import Mathlib

/-!
# Velocity field and Stokes stream function of a flanged hood in a cross-draft

A flanged exhaust hood is modelled as a point sink in an infinite wall, extracting the volume flow Qs. A uniform draft of speed Us blows parallel to the wall. The flow is steady, incompressible and irrotational. The distance from the sink is r, and th is the angle from the downstream direction of the draft. The radial and angular velocity components are taken as

u_r = Us·cos(th) − Qs/(2πr²), u_θ = −Us·sin(th).

The Stokes stream function is

ψ = Us·((r·sin(th))²/2 + Qs/(2π·Us)·cos(th)).

Here r·sin(th) is the distance from the axis through the sink along the draft, and Qs/(2π·Us) is the squared distance from the sink to the downstream stagnation point. The theorems assume that r, Qs, Us and th are positive. Each derivative is taken with respect to r or th, with the other held fixed.
-/

open Real

namespace VelocityFieldAndStokesStreamFunction

/-- The derivative of r·u_θ with respect to r equals the derivative of u_r with respect to th. This is the condition that the vorticity component around the draft axis vanishes. -/
theorem sink_in_draft_azimuthal_vorticity_vanishes (r Qs Us th : ℝ) (hr : 0 < r) (hQs : 0 < Qs) (hUs : 0 < Us) (hth : 0 < th) :
    deriv (fun r ↦ r * ((-Us) * sin th)) r = deriv (fun th ↦ Us * cos th - Qs / (2 * π * r ^ 2)) th := by
  have hder1 : HasDerivAt (fun r ↦ r * ((-Us) * sin th)) _ r :=
    (hasDerivAt_id' _).mul_const ((-Us) * sin th)
  have hder2 : HasDerivAt (fun th ↦ Us * cos th - Qs / (2 * π * r ^ 2)) _ th :=
    ((hasDerivAt_id' _).cos.const_mul Us).sub_const (Qs / (2 * π * r ^ 2))
  rw [hder1.deriv, hder2.deriv]
  ring

/-- The derivative of the stream function ψ with respect to the angle th equals r²·sin(th) times the radial velocity u_r. -/
theorem stream_function_angular_derivative_gives_radial_velocity (r Qs Us th : ℝ) (hr : 0 < r) (hQs : 0 < Qs) (hUs : 0 < Us) (hth : 0 < th) :
    deriv (fun th ↦ Us * ((r * sin th) ^ 2 / 2 + Qs / (2 * π * Us) * cos th)) th = r ^ 2 * sin th * (Us * cos th - Qs / (2 * π * r ^ 2)) := by
  have hder : HasDerivAt (fun th ↦ Us * ((r * sin th) ^ 2 / 2 + Qs / (2 * π * Us) * cos th)) _ th :=
    (((((hasDerivAt_id' _).sin.const_mul r).fun_pow 2).div_const 2).fun_add ((hasDerivAt_id' _).cos.const_mul (Qs / (2 * π * Us)))).const_mul Us
  rw [hder.deriv]
  field_simp
  ring

/-- The derivative of the stream function ψ with respect to the distance r equals −r·sin(th) times the angular velocity component u_θ. -/
theorem stream_function_radial_derivative_gives_angular_velocity (r Qs Us th : ℝ) (hr : 0 < r) (hQs : 0 < Qs) (hUs : 0 < Us) (hth : 0 < th) :
    deriv (fun r ↦ Us * ((r * sin th) ^ 2 / 2 + Qs / (2 * π * Us) * cos th)) r = (-r) * sin th * ((-Us) * sin th) := by
  have hder : HasDerivAt (fun r ↦ Us * ((r * sin th) ^ 2 / 2 + Qs / (2 * π * Us) * cos th)) _ r :=
    (((((hasDerivAt_id' _).mul_const (sin th)).fun_pow 2).div_const 2).add_const (Qs / (2 * π * Us) * cos th)).const_mul Us
  rw [hder.deriv]
  ring

end VelocityFieldAndStokesStreamFunction
